import Mathlib

/-!
# First-order effect of the Feibelman length on surface response and plasmon frequency

A neutral jellium metal fills a half-space next to vacuum. Retardation is neglected, and the wavevector Q along the surface is small. The Feibelman length d⊥ is the centroid of the induced charge, measured from the jellium edge and positive towards the vacuum. The variable u is the product Q·d⊥, taken as real. The symbol er is the relative permittivity of the bulk metal. The surface response function, minus the ratio of induced to external potential amplitude at the jellium edge, is g = (er − 1)(1 + u)/(er + 1 − (er − 1)u). The symbol ws is the surface-plasmon angular frequency in the limit Q → 0, where the bulk permittivity 1 − ωp²/ω² equals −1 (ωp is the bulk plasma frequency). With d⊥ fixed at its value at ws, the surface-plasmon frequency is ws·√(1 − u).
-/

open Real

namespace FirstOrderEffectOfTheFeibelman

/-- For a positive permittivity er, the derivative of the surface response function g with respect to u at u = 0 is 2·er·(er − 1)/(er + 1)². -/
theorem deriv_surface_response_at_zero (er : ℝ) (her : 0 < er) (hne : er + 1 - (er - 1) * 0 ≠ 0) :
    deriv (fun u ↦ (er - 1) * (1 + u) / (er + 1 - (er - 1) * u)) 0 = 2 * er * (er - 1) / (er + 1) ^ 2 := by
  have hder : HasDerivAt (fun u ↦ (er - 1) * (1 + u) / (er + 1 - (er - 1) * u)) _ 0 :=
    (((hasDerivAt_id' _).const_add 1).const_mul (er - 1)).fun_div (((hasDerivAt_id' _).const_mul (er - 1)).const_sub (er + 1)) (by positivity)
  rw [hder.deriv]
  ring

/-- The derivative of the surface-plasmon frequency ws·√(1 − u) with respect to u at u = 0 is −ws/2. -/
theorem deriv_surface_plasmon_frequency_at_zero (ws : ℝ) (hws : 0 < ws) :
    deriv (fun u ↦ ws * √(1 - u)) 0 = (-ws) / 2 := by
  have hder : HasDerivAt (fun u ↦ ws * √(1 - u)) _ 0 :=
    (((hasDerivAt_id' _).const_sub 1).sqrt (by positivity)).const_mul ws
  rw [hder.deriv]
  ring

end FirstOrderEffectOfTheFeibelman
